import Mathlib

/-!
# Second difference of the oscillating grand potential of a metal film

Free electrons at zero temperature and fixed chemical potential occupy a metal film of N layers, modelled as a flat well with impenetrable walls. Its width L grows by the spacing d per layer; k_F is the Fermi wavenumber. For large ν = k_F L/π, the leading oscillating part of the grand potential per area is a positive constant times b(f)/ν², where b(x) = x(x − 1/2)(x − 1) and f is the fractional part of ν. With all other contributions linear in N, the stability of a height against splitting into N + 1 and N − 1 depends, to leading order, on the sign of C, the second difference of b continued with period one. The symbol ep is the distance of k_F d/π from the nearest half-odd integer, and hh = 1/2 − f. The first theorem concerns C for f ≤ 1/2 − ep, the second for hh ≤ ep.
-/

open Real

namespace SecondDifferenceOfTheOscillatingGrand

/-- The second difference b(f + 1/2 + ep) + b(f + 1/2 − ep) − 2b(f) of the cubic b equals −3f(1/2 − f − 2ep²). -/
theorem second_difference_with_both_arguments_in_one_period (f ep : ℝ) (hf : 0 < f) (hep : 0 < ep) :
    (f + 1 / 2 + ep) * (f + ep) * (f - 1 / 2 + ep) + (f + 1 / 2 - ep) * (f - ep) * (f - 1 / 2 - ep) - 2 * f * (f - 1 / 2) * (f - 1) = (-3) * f * (1 / 2 - f - 2 * ep ^ 2) := by
  ring

/-- With the larger argument reduced by one period, the second difference b(ep − hh) + b(1 − hh − ep) − 2b(1/2 − hh) equals −(3/2)hh(1 − 2ep)². -/
theorem second_difference_with_one_argument_shifted_by_a_period (ep hh : ℝ) (hep : 0 < ep) (hhh : 0 < hh) :
    (ep - hh) * (ep - hh - 1 / 2) * (ep - hh - 1) + (1 - hh - ep) * (1 / 2 - hh - ep) * ((-hh) - ep) - 2 * (1 / 2 - hh) * (-hh) * ((-1) / 2 - hh) = (-3) * hh * (1 - 2 * ep) ^ 2 / 2 := by
  ring

end SecondDifferenceOfTheOscillatingGrand
